import Mathlib

/-!
# Fine structure of the mixed 3s²3d and 3s3p² ²D terms of aluminium

In a model of aluminium, the 3s²3d and 3s3p² ²D terms mix only with each other. For J = 5/2, 3/2 the Hamiltonian has diagonal elements H₁₁ + λζ, H₂₂ (λ = 1, −3/2 respectively) and real coupling V, so the squared level gap is G_J² = (d − λx)² + 4V², where d = H₂₂ − H₁₁ and x = ζ, the 3d spin–orbit parameter. The intervals E(5/2) − E(3/2) of the lower and upper mixed terms are y1 and y2; g is the gap between their (2J+1)-weighted centres of gravity. The traces give ζ = 2(y1 + y2)/5. The ratio fw = y2/(y1 + y2) is, to first order in ζ, the 3s3p² weight in the lower term. If unmixed 3s3p² has its own interval aa instead of zero, 3s²3d has interval y1 + y2 − aa, and that weight is wa.
-/

open Real

namespace FineStructureOfTheMixedS

/-- The difference of the squared gaps for J = 3/2 and J = 5/2, written as (d + 3x/2)² − (d − x)² after the coupling has cancelled, equals 5x(d + x/4). -/
theorem difference_of_squared_level_gaps (d x : ℝ) (hd : 0 < d) (hx : 0 < x) :
    (d + 3 * x / 2) ^ 2 - (d - x) ^ 2 = 5 * x * (d + x / 4) := by
  ring

/-- With the level gaps G_{3/2} = g + 3(y1 − y2)/5 and G_{5/2} = g − 2(y1 − y2)/5 and with ζ = 2(y1 + y2)/5, the expression (G_{3/2}² − G_{5/2}²)/(5ζ) − ζ/4 for the separation H₂₂ − H₁₁ equals (1 − 2fw)g − fw(1 − fw)ζ. -/
theorem diagonal_separation_from_gap_and_intervals (g y1 y2 fw : ℝ) (hg : 0 < g) (hy1 : 0 < y1) (hy2 : 0 < y2) (efw : fw = y2 / (y1 + y2)) :
    ((g + 3 * (y1 - y2) / 5) ^ 2 - (g - 2 * (y1 - y2) / 5) ^ 2) / (2 * (y1 + y2)) - (y1 + y2) / 10 = (1 - 2 * fw) * g - fw * (1 - fw) * 2 * (y1 + y2) / 5 := by
  subst efw
  field_simp
  ring

/-- If the 3s3p² term has an intrinsic interval aa with y1 + y2 − 2aa ≠ 0, the weight wa = (y2 − aa)/(y1 + y2 − 2aa) makes the first-order upper interval wa(y1 + y2 − aa) + (1 − wa)aa equal to y2. -/
theorem weight_with_intrinsic_interval_reproduces_upper_interval (y1 y2 aa wa : ℝ) (hy1 : 0 < y1) (hy2 : 0 < y2) (haa : 0 < aa)
    (hne : y1 + y2 - 2 * aa ≠ 0) (ewa : wa = (y2 - aa) / (y1 + y2 - 2 * aa)) :
    wa * (y1 + y2 - aa) + (1 - wa) * aa = y2 := by
  subst ewa
  grind

/-- At fixed intervals y1 and y2, the derivative of the inferred weight (y2 − aa)/(y1 + y2 − 2aa) with respect to the intrinsic interval aa, taken at aa = 0, is −(1 − 2fw)/(y1 + y2). -/
theorem sensitivity_of_weight_to_intrinsic_interval (y1 y2 fw : ℝ) (hy1 : 0 < y1) (hy2 : 0 < y2) (hne : y1 + y2 - 2 * 0 ≠ 0)
    (efw : fw = y2 / (y1 + y2)) :
    deriv (fun aa ↦ (y2 - aa) / (y1 + y2 - 2 * aa)) 0 = (-(1 - 2 * fw)) / (y1 + y2) := by
  subst efw
  have hder : HasDerivAt (fun aa ↦ (y2 - aa) / (y1 + y2 - 2 * aa)) _ 0 :=
    ((hasDerivAt_id' _).const_sub y2).fun_div (((hasDerivAt_id' _).const_mul 2).const_sub (y1 + y2)) (by positivity)
  rw [hder.deriv]
  field_simp
  ring

end FineStructureOfTheMixedS
